import Mathlib

/-!
# Singlet–triplet mixing and dipole decay of 1s2p in a two-electron ion: three algebraic steps

Two electrons are bound to an infinitely heavy point nucleus of charge Z; al is the fine-structure constant α, and atomic units are used. Electron repulsion, nuclear spin–orbit coupling, and the mass-velocity and Darwin terms are treated to first order with hydrogenic orbitals, for small 1/Z and (αZ)². Spin–orbit coupling mixes 1s2p ¹P₁ and ³P₁, so both decay to 1s² ¹S₀ at the electric dipole rate (4/3)α³ω³|D|², with photon frequency ω and dipole element D.

Taken as given are the direct Coulomb integrals 5Z/8 (1s²) and 59Z/243 (1s2p), the exchange integral K = 112Z/6561, the 2p spin–orbit constant ζ = α²Z⁴/48, the mass-velocity plus Darwin shifts −α²Z⁴/8 (1s) and −7α²Z⁴/384 (2p), and the pure-singlet dipole magnitude 256/(243Z). The symbol xZ is the ratio ζ/K, which fixes the mixing angle. Alead is the pure-singlet decay rate at the zeroth-order frequency 3Z²/8.
-/

open Real

namespace SingletTripletMixingAndDipoleDecay

/-- The ratio xZ of the spin–orbit constant α²Z⁴/48 to the exchange integral 112Z/6561 equals (2187/1792)α²Z³. -/
theorem spin_orbit_to_exchange_ratio (Z al xZ : ℝ) (hZ : 0 < Z) (hal : 0 < al)
    (exZ : xZ = al ^ 2 * Z ^ 4 / 48 / (112 * Z / 6561)) :
    xZ = 2187 * al ^ 2 * Z ^ 3 / 1792 := by
  subst exZ
  field_simp
  ring

/-- The first-order 1s2p energy without its exchange and spin–orbit terms, minus the first-order 1s² energy, equals 3Z²/8 − 743Z/1944 + 41α²Z⁴/384. Each of the two energies is the sum of the hydrogenic energies, the direct Coulomb integral and the mass-velocity and Darwin shifts. -/
theorem configuration_energy_minus_ground_energy (Z al : ℝ) (hZ : 0 < Z) (hal : 0 < al) :
    (-5) * Z ^ 2 / 8 + 59 * Z / 243 - al ^ 2 * Z ^ 4 / 8 - 7 * al ^ 2 * Z ^ 4 / 384 - ((-Z ^ 2) + 5 * Z / 8 - al ^ 2 * Z ^ 4 / 4) = 3 * Z ^ 2 / 8 - 743 * Z / 1944 + 41 * al ^ 2 * Z ^ 4 / 384 := by
  ring

/-- The dipole rate expression (4/3)α³ω³|D|², evaluated at ω = 3Z²/8 and |D| = 256/(243Z), gives Alead = (2⁹/3⁸)α³Z⁴. -/
theorem leading_order_pure_singlet_rate (Z al Alead : ℝ) (hZ : 0 < Z) (hal : 0 < al)
    (eAlead : Alead = 4 / 3 * al ^ 3 * (3 * Z ^ 2 / 8) ^ 3 * (256 / (243 * Z)) ^ 2) :
    Alead = 2 ^ 9 / 3 ^ 8 * al ^ 3 * Z ^ 4 := by
  subst eAlead
  field_simp
  ring

end SingletTripletMixingAndDipoleDecay
